import Mathlib

/-!
# Steady state and extraction efficiency of a KrF laser amplifier

A beam of intensity J passes through a uniformly pumped KrF amplifier in the steady state. Upper laser states form at the rate Rp per volume. They are lost by stimulated emission, with cross section sig and photon energy W, and by other decay, with lifetime tau. The lower laser level is taken as empty.

The medium also has a background absorption that does not saturate. The symbol r is the ratio of the gross small-signal gain coefficient to the background absorption coefficient, both referring to intensity. With x the beam intensity divided by the saturation intensity W/(sig·tau), the local extraction efficiency is x/(1 + x) − x/r. It is the net power density added to the beam, divided by the available power density Rp·W.
-/

open Real

namespace SteadyStateAndExtractionEfficiencyOf

/-- The upper-state density Rp·tau/(1 + J·sig·tau/W) satisfies the steady-state rate equation: formation balances decay and stimulated emission. -/
theorem upper_state_density_satisfies_steady_state (Rp tau sig J W : ℝ) (hRp : 0 < Rp) (htau : 0 < tau) (hsig : 0 < sig) (hJ : 0 < J)
    (hW : 0 < W) :
    Rp - Rp * tau / (1 + J * sig * tau / W) / tau - sig * J / W * (Rp * tau / (1 + J * sig * tau / W)) = 0 := by
  field_simp
  ring

/-- When the beam intensity is √r − 1 times the saturation intensity, the local extraction efficiency equals (1 − 1/√r)². -/
theorem extraction_efficiency_at_sqrt_ratio_sub_one (r : ℝ) (hr : 0 < r) (hne : 1 + (√r - 1) ≠ 0) :
    (√r - 1) / (1 + (√r - 1)) - (√r - 1) / r = (1 - 1 / √r) ^ 2 := by
  grind

end SteadyStateAndExtractionEfficiencyOf
